import Mathlib

/-!
# Misfit stress and critical thickness of an epitaxial film

A film grows coherently on a thick substrate. Both are linear elastic and isotropic, with the same shear modulus G and Poisson ratio nu. The coherent film has the equal in-plane strain ep in both directions, here positive. Its surface is free of normal stress, so the strain normal to the film is −2·nu·ep/(1 − nu).

At the critical thickness, the work done by the misfit stress per unit length of new misfit dislocation equals the energy of the dislocation per unit length. This energy is taken as proportional to ln(h/b) + 1, with h the film thickness and b the length of the Burgers vector. The balance fixes the value of u/(1 + ln u), where u is the critical thickness divided by b.
-/

open Real

namespace MisfitStressAndCriticalThicknessOf

/-- For the strains of the coherent film with a free surface, the in-plane stress given by Hooke's law equals 2G(1 + nu)/(1 − nu) times the in-plane strain ep. -/
theorem in_plane_stress_of_coherent_film (G ep nu : ℝ) (hG : 0 < G) (hep : 0 < ep) (hnu : 0 < nu) (hne : 1 - 2 * nu ≠ 0)
    (hne1 : 1 - nu ≠ 0) :
    2 * G * ep + 2 * G * nu / (1 - 2 * nu) * (2 * ep - 2 * nu * ep / (1 - nu)) = 2 * G * (1 + nu) / (1 - nu) * ep := by
  field_simp
  ring

/-- The function u/(1 + ln u) of the reduced critical thickness u has the derivative ln u/(1 + ln u)² with respect to u. -/
theorem deriv_critical_thickness_function (u : ℝ) (hu : 0 < u) (hne : 1 + log u ≠ 0) (hne1 : (1 + log u) ^ 2 ≠ 0) :
    deriv (fun u ↦ u / (1 + log u)) u = log u / (1 + log u) ^ 2 := by
  have hder : HasDerivAt (fun u ↦ u / (1 + log u)) _ u :=
    (hasDerivAt_id' _).fun_div (((hasDerivAt_id' _).log (by positivity)).const_add 1) hne
  rw [hder.deriv]
  field_simp
  ring

end MisfitStressAndCriticalThicknessOf
